import Mathlib

/-!
# Jackson's model on a diamond (111) face with two sublattices: free-energy algebra

A diamond-lattice (111) face meets its melt at the melting temperature Tₘ. In Jackson's mean-field model, one bilayer is partly solid, with solid below and liquid above. Its sites are occupied independently, and only solid–solid nearest-neighbour bonds carry energy. Here each of its two planes has its own uniform probability of being solid. Free energies are per site, in units of kTₘ.

x is the mean solid coverage, m = 2x−1, and a = 3L/(4kTₘ), with L the latent heat per atom. Bonds leaving the bilayer favour a coverage difference (lower plane minus upper) with bias b = a/6. Expanding in this difference gives the first free-energy correction −2b²y/(1+2ay), where y = (1−m²)/4. The symbol s denotes the equilibrium difference at half coverage at the rough–smooth threshold; δ is the deviation from s. The expansions are taken as given.
-/

open Real

namespace JacksonSModelOnADiamond

/-- With b = a/6 and y = (1 − (2x − 1)²)/4, the first free-energy correction −2b²y/(1 + 2ay) equals −a²x(1 − x)/(18[1 + 2ax(1 − x)]). -/
theorem first_correction_in_terms_of_coverage (x a : ℝ) (hx : 0 < x) (ha : 0 < a) (hne : 1 + 2 * a * ((1 - (2 * x - 1) ^ 2) / 4) ≠ 0)
    (hne1 : 18 * (1 + 2 * a * x * (1 - x)) ≠ 0) :
    (-2) * (a / 6) ^ 2 * ((1 - (2 * x - 1) ^ 2) / 4) / (1 + 2 * a * ((1 - (2 * x - 1) ^ 2) / 4)) = (-a ^ 2) * x * (1 - x) / (18 * (1 + 2 * a * x * (1 - x))) := by
  grind

/-- At δ = −sm²/[2(1 − s²)], the leading terms of the free energy about half coverage at the threshold, δ²/(1 − s²) + sm²δ/(1 − s²)² + (1 + 3s²)m⁴/[12(1 − s²)³], sum to m⁴/[12(1 − s²)³]. -/
theorem threshold_leading_terms_reduce_to_quartic (m s : ℝ) (hm : 0 < m) (hs : 0 < s) (hne : 1 - s ^ 2 ≠ 0) (hne1 : 2 * (1 - s ^ 2) ≠ 0)
    (hne2 : (1 - s ^ 2) ^ 2 ≠ 0) (hne3 : 12 * (1 - s ^ 2) ^ 3 ≠ 0) :
    ((-s) * m ^ 2 / (2 * (1 - s ^ 2))) ^ 2 / (1 - s ^ 2) + s * m ^ 2 * ((-s) * m ^ 2 / (2 * (1 - s ^ 2))) / (1 - s ^ 2) ^ 2 + (1 + 3 * s ^ 2) * m ^ 4 / (12 * (1 - s ^ 2) ^ 3) = m ^ 4 / (12 * (1 - s ^ 2) ^ 3) := by
  field_simp
  ring

end JacksonSModelOnADiamond
